import Mathlib

/-!
# Generator power and coupler setting for a detuned energy-recovery cavity

A generator at frequency f = ω/(2π) holds the field of one linear cavity mode constant in amplitude and phase, while vibration detunes the resonance by up to Δf. The loading by the accelerated and decelerated beams cancels, and a circulator absorbs the returning wave. The wall, coupler and loaded quality factors Q₀, Qₑ and Q_L obey 1/Q_L = 1/Q₀ + 1/Qₑ. With stored energy U and u = 2Δf/f, the generator power at peak detuning is taken as P = (ωUQₑ/4)(1/Q_L² + u²).

In the first two theorems wall loss is neglected, so P = (ωU/4)(1/x + u²x) with x = Q_L, and m is the ratio of Q_L to 1/u = f/(2Δf). In the third, wall loss is kept: y = 1/Q₀, x now means 1/Qₑ, and P = ωU((x + y)² + u²)/(4x).
-/

open Real

namespace GeneratorPowerAndCouplerSettingFor

/-- Without wall loss and for u > 0, the normalised peak power 4P/(ωU) = 1/x + u²x has zero derivative with respect to the loaded quality factor x at x = 1/u = f/(2Δf). -/
theorem lossless_peak_power_stationary_in_loaded_q (u : ℝ) (hu : 0 < u) :
    deriv (fun x ↦ 1 / x + u ^ 2 * x) (1 / u) = 0 := by
  have hder : HasDerivAt (fun x ↦ 1 / x + u ^ 2 * x) _ (1 / u) :=
    ((hasDerivAt_const _ 1).fun_div (hasDerivAt_id' _) (by positivity)).fun_add ((hasDerivAt_id' _).const_mul (u ^ 2))
  rw [hder.deriv]
  field_simp
  ring

/-- Without wall loss and for positive u and m, setting the loaded quality factor to m/u gives the normalised peak power 4P/(ωU) = u(m + 1/m). -/
theorem lossless_peak_power_at_scaled_loaded_q (u m : ℝ) (hu : 0 < u) (hm : 0 < m) :
    1 / (m / u) + u ^ 2 * (m / u) = u * (m + 1 / m) := by
  field_simp
  ring

/-- With wall loss y = 1/Q₀ > 0 and for u > 0, the normalised peak power P/(ωU) = ((x + y)² + u²)/(4x) has zero derivative with respect to the coupling x = 1/Qₑ at x = √(y² + u²). -/
theorem peak_power_with_wall_loss_stationary_in_coupling (y u : ℝ) (hy : 0 < y) (hu : 0 < u) :
    deriv (fun x ↦ ((x + y) ^ 2 + u ^ 2) / (4 * x)) (√(y ^ 2 + u ^ 2)) = 0 := by
  have hder : HasDerivAt (fun x ↦ ((x + y) ^ 2 + u ^ 2) / (4 * x)) _ (√(y ^ 2 + u ^ 2)) :=
    ((((hasDerivAt_id' _).add_const y).fun_pow 2).add_const (u ^ 2)).fun_div ((hasDerivAt_id' _).const_mul 4) (by positivity)
  rw [hder.deriv]
  grind

end GeneratorPowerAndCouplerSettingFor
